import Mathlib

/-!
# One-step energy lowering on enlarging an orbital basis

A converged closed-shell calculation with real orthonormal canonical orbitals is extended by added functions, orthogonalised to the old orbitals. The one-step energy correction is ΔE = Tr F δP, with fixed Fock matrix F and density change δP.

For an occupied orbital i and a virtual orbital a of the enlarged, diagonalised virtual block, b is the coupling F_ai and gap is ε_a − ε_i, assumed positive and large compared with b. The first-order amplitude is −b/gap.

For two old orbitals and one normalised added function, p and q are the orbital energies. Before orthogonalisation, u and v are the added function's Fock couplings to these orbitals, w its diagonal Fock element, and xs = x/2 and ys = y/2 its overlaps with them, taken positive. After projecting them out, Ds is its diagonal Fock element and sg its squared norm. z is a constant added to the one-electron potential.
-/

open Real

namespace OneStepEnergyLoweringOnEnlarging

/-- For a positive gap and the amplitude t = −b/gap, the contribution 4·b·t + 2·gap·t² of one occupied–virtual pair to the second-order energy correction equals −2b²/gap. -/
theorem second_order_pair_contribution (b gap : ℝ) (hgap : 0 < gap) :
    4 * b * ((-b) / gap) + 2 * gap * (b / gap) ^ 2 = (-2) * b ^ 2 / gap := by
  field_simp
  ring

/-- When the potential shift z replaces w, p, q by w + z, p + z, q + z and the couplings u, v by u + z·xs, v + z·ys, the projected function's diagonal Fock element Ds becomes Ds + z·sg, where sg = 1 − xs² − ys². -/
theorem projected_fock_element_shifts_by_constant_times_squared_norm (x y p q u v w z xs ys Ds sg : ℝ) (hx : 0 < x) (hy : 0 < y) (exs : xs = x / 2)
    (eys : ys = y / 2) (eDs : Ds = w - 2 * (xs * u + ys * v) + p * xs ^ 2 + q * ys ^ 2)
    (esg : sg = 1 - xs ^ 2 - ys ^ 2) :
    w + z - 2 * (xs * (u + z * xs) + ys * (v + z * ys)) + (p + z) * xs ^ 2 + (q + z) * ys ^ 2 = Ds + z * sg := by
  subst esg eDs eys exs
  ring

end OneStepEnergyLoweringOnEnlarging
